import Mathlib

/-!
# Time–temperature equivalence of an antiferromagnet setting anneal

An anneal aligns independent antiferromagnetic grains of volume V, which cross a barrier KV irreversibly with Néel–Arrhenius time ta = τ₀·exp(KV/(k_B·T)); the attempt time τ₀ is constant. Holding temperature T for a time t > τ₀ gives the maximum set volume V_s = k_B·T·ln(t/τ₀)/K, defined by ta = t. Below the Néel temperature T_N, the anisotropy energy density is assumed to be K = K₀(1−T/T_N). Two anneals (T₁, t₁) and (T₂, t₂) with t₂ < t₁ are equivalent when they give the same V_s.

The symbol th is T₁/T_N (in the last theorem, the variable T/T_N). The logarithmic time cut is ep = ln(t₁/t₂)/ln(t₁/τ₀), so 1−ep = ln(t₂/τ₀)/ln(t₁/τ₀). Finally, u = ep·(1−th); for equivalent anneals, the relative temperature rise (T₂−T₁)/T₁ is u/(1−u).
-/

open Real

namespace TimeTemperatureEquivalenceOfAnAntiferromagnet

/-- The probability p = 1 − exp(−t/ta) that a grain is set satisfies dp/dt = (1 − p)/ta. -/
theorem setting_probability_satisfies_rate_equation (t ta : ℝ) (ht : 0 < t) (hta : 0 < ta) :
    deriv (fun t ↦ 1 - exp ((-t) / ta)) t = (1 - (1 - exp ((-t) / ta))) / ta := by
  have hder : HasDerivAt (fun t ↦ 1 - exp ((-t) / ta)) _ t :=
    ((hasDerivAt_id' _).fun_neg.div_const ta).exp.const_sub 1
  rw [hder.deriv]
  ring

/-- The reduced temperature T₂/T_N = th/(1 − ep·(1 − th)) satisfies the condition for equal set volumes, (1 − ep)·(T₂/T_N)/(1 − T₂/T_N) = th/(1 − th). -/
theorem raised_temperature_satisfies_equal_set_volume_condition (ep th : ℝ) (hep : 0 < ep) (hth : 0 < th) (hne : 1 - th / (1 - ep * (1 - th)) ≠ 0)
    (hne1 : 1 - ep * (1 - th) ≠ 0) (hne2 : 1 - th ≠ 0) :
    (1 - ep) * (th / (1 - ep * (1 - th))) / (1 - th / (1 - ep * (1 - th))) = th / (1 - th) := by
  grind

/-- With T_N/T₂ = (1 − ep·(1 − th))/th, the quantity T_N/T₂ − 1 equals (1 − ep)·(1 − th)/th. -/
theorem neel_ratio_minus_one_of_equivalent_anneal (ep th : ℝ) (hep : 0 < ep) (hth : 0 < th) :
    (1 - ep * (1 - th)) / th - 1 = (1 - ep) * (1 - th) / th := by
  field_simp
  ring

/-- The denominator 1 − ep·(1 − th) of the temperature ratio T₂/T₁ can also be written as (1 − ep) + ep·th. -/
theorem temperature_ratio_denominator_forms_agree (ep th : ℝ) (hep : 0 < ep) (hth : 0 < th) :
    1 - ep * (1 - th) = 1 - ep + ep * th := by
  ring

/-- The leading small-cut term u differs from the exact relative temperature rise u/(1 − u) by a shortfall that is the fraction u of the exact value. -/
theorem small_cut_leading_term_relative_shortfall (u : ℝ) (hu : 0 < u) (hne : u / (1 - u) ≠ 0) (hne1 : 1 - u ≠ 0) :
    (u / (1 - u) - u) / (u / (1 - u)) = u := by
  field_simp
  ring

/-- For th/(1 − th), the temperature dependence of V_s at fixed time, th times the derivative of its logarithm with respect to th equals 1 + th/(1 − th). -/
theorem log_derivative_of_set_volume_in_temperature (th : ℝ) (hth : 0 < th) (hne : 1 - th ≠ 0) :
    th * deriv (fun th ↦ log (th / (1 - th))) th = 1 + th / (1 - th) := by
  have hder : HasDerivAt (fun th ↦ log (th / (1 - th))) _ th :=
    ((hasDerivAt_id' _).fun_div ((hasDerivAt_id' _).const_sub 1) hne).log (by positivity)
  rw [hder.deriv]
  field_simp
  ring

end TimeTemperatureEquivalenceOfAnAntiferromagnet
